import Mathlib

/-!
# Uniform strain in the cooperative Jahn–Teller effect

A crystal contains Ns identical ions, with volume vs per ion. Each ion has one orbital doublet, whose states are labelled σ = ±1; Ms is the sum of σ over all ions. A uniform, symmetry-lowering shear strain y, treated classically, costs the elastic energy Ns·vs·cs·y²/2, where cs is the stiffness without coupling to the doublets. Each ion couples to the strain through the energy −etas·y·σ. An applied shear stress Xs adds −Ns·vs·Xs·y. Other interactions between doublets do not depend on the strain and are omitted here.

The strain-mediated coupling constant is mq = etas²/(vs·cs); eliminating the strain at zero stress leaves the energy −mq·Ms²/(2·Ns). When one ion is singled out, x is the mean value of σ of the other Ns − 1 ions. All variables are real, and Ns, vs, cs, etas, Xs, mq and x are taken positive.
-/

open Real

namespace UniformStrainInTheCooperativeJahn

/-- The elastic plus coupling energy equals the parabola Ns·vs·cs·(y − etas·Ms/(Ns·vs·cs))²/2 plus the strain-independent term −(etas²/(vs·cs))·Ms²/(2·Ns). -/
theorem strain_energy_complete_square (Ns vs cs etas y Ms : ℝ) (hNs : 0 < Ns) (hvs : 0 < vs) (hcs : 0 < cs) (hetas : 0 < etas) :
    Ns * vs * cs * y ^ 2 / 2 - etas * y * Ms = Ns * vs * cs * (y - etas * Ms / (Ns * vs * cs)) ^ 2 / 2 - etas ^ 2 / (vs * cs) * Ms ^ 2 / (2 * Ns) := by
  field_simp
  ring

/-- With the other Ns − 1 ions held at the mean value x, moving one ion from σ = +1 to σ = −1 raises the strain-mediated energy −mq·Ms²/(2·Ns) by 2·mq·x·(Ns − 1)/Ns. -/
theorem strain_mediated_energy_to_flip_one_ion (Ns mq x : ℝ) (hNs : 0 < Ns) (hmq : 0 < mq) (hx : 0 < x) :
    (-mq) / (2 * Ns) * ((Ns - 1) * x - 1) ^ 2 + mq / (2 * Ns) * ((Ns - 1) * x + 1) ^ 2 = 2 * mq * x * (Ns - 1) / Ns := by
  ring

/-- Under a shear stress Xs, the sum of the elastic, coupling and stress energies at the strain Xs/cs + etas·Ms/(Ns·vs·cs) equals the strain-mediated energy −(etas²/(vs·cs))·Ms²/(2·Ns), plus the term −etas·Xs·Ms/cs linear in Ms, plus the term −Ns·vs·Xs²/(2·cs) independent of Ms. -/
theorem energy_at_stress_shifted_strain (Ns vs cs etas Xs Ms : ℝ) (hNs : 0 < Ns) (hvs : 0 < vs) (hcs : 0 < cs) (hetas : 0 < etas)
    (hXs : 0 < Xs) :
    Ns * vs * cs * (Xs / cs + etas * Ms / (Ns * vs * cs)) ^ 2 / 2 - etas * (Xs / cs + etas * Ms / (Ns * vs * cs)) * Ms - Ns * vs * Xs * (Xs / cs + etas * Ms / (Ns * vs * cs)) = (-(etas ^ 2 / (vs * cs))) * Ms ^ 2 / (2 * Ns) - etas * Xs * Ms / cs - Ns * vs * Xs ^ 2 / (2 * cs) := by
  field_simp
  ring

end UniformStrainInTheCooperativeJahn
